import Mathlib

/-!
# Depletion broadening of an electron-beam deposit

A stationary Gaussian electron beam dissociates adsorbed precursor molecules, each leaving a fixed deposit volume. Molecules stick only on free sites, desorb thermally and do not diffuse; conditions stay constant.

Here t is time, sx the sticking probability, Jx the gas flux, nx the site density, tx the residence time, dx the local dissociation rate, and kx = sx·Jx/nx + 1/tx + dx. The initial, stationary and time-t adsorbate densities are ni, nsx and ntx.

Further, g is the electron flux relative to its central value, and u the central dissociation rate divided by the replenishment rate sx·Jx/nx + 1/tx. Beam and stationary deposit have full widths at half maximum B and D, with D² = B²·log₂(2+u). At fixed current, u = q/y, with y = B² and q constant. In the theorems, log is the natural logarithm.
-/

open Real

namespace DepletionBroadeningOfAnElectronBeam

/-- At the density nsx = sx·Jx/kx, adsorption on free sites equals the loss by thermal desorption plus dissociation. -/
theorem stationary_density_balances_adsorption_and_losses (sx Jx nx tx dx kx nsx : ℝ) (hsx : 0 < sx) (hJx : 0 < Jx) (hnx : 0 < nx) (htx : 0 < tx)
    (hdx : 0 < dx) (ekx : kx = sx * Jx / nx + 1 / tx + dx) (ensx : nsx = sx * Jx / kx) :
    sx * Jx * (1 - nsx / nx) = nsx / tx + dx * nsx := by
  subst ensx ekx
  field_simp
  ring

/-- The density ntx = nsx + (ni − nsx)·exp(−kx·t), with nsx = sx·Jx/kx, satisfies the adsorbate balance: its time derivative equals adsorption on free sites minus desorption minus dissociation. -/
theorem exponential_relaxation_solves_adsorbate_balance (t sx Jx nx tx dx ni kx nsx ntx : ℝ) (ht : 0 < t) (hsx : 0 < sx) (hJx : 0 < Jx)
    (hnx : 0 < nx) (htx : 0 < tx) (hdx : 0 < dx) (hni : 0 < ni)
    (ekx : kx = sx * Jx / nx + 1 / tx + dx) (ensx : nsx = sx * Jx / kx)
    (entx : ntx = nsx + (ni - nsx) * exp ((-kx) * t)) :
    deriv (fun t ↦ sx * Jx / (sx * Jx / nx + 1 / tx + dx) + (ni - sx * Jx / (sx * Jx / nx + 1 / tx + dx)) * exp ((-(sx * Jx / nx + 1 / tx + dx)) * t)) t = sx * Jx * (1 - ntx / nx) - ntx / tx - dx * ntx := by
  subst entx ensx ekx
  have hder : HasDerivAt (fun t ↦ sx * Jx / (sx * Jx / nx + 1 / tx + dx) + (ni - sx * Jx / (sx * Jx / nx + 1 / tx + dx)) * exp ((-(sx * Jx / nx + 1 / tx + dx)) * t)) _ t :=
    (((hasDerivAt_id' _).const_mul (-(sx * Jx / nx + 1 / tx + dx))).exp.const_mul (ni - sx * Jx / (sx * Jx / nx + 1 / tx + dx))).const_add (sx * Jx / (sx * Jx / nx + 1 / tx + dx))
  rw [hder.deriv]
  field_simp
  ring

/-- The stationary growth rate relative to its central value, (1+u)·g/(1+u·g), has the derivative (1+u)/(1+u·g)² with respect to the relative electron flux g. -/
theorem deriv_normalised_growth_rate_wrt_relative_flux (u g : ℝ) (hu : 0 < u) (hg : 0 < g) :
    deriv (fun g ↦ (1 + u) * g / (1 + u * g)) g = (1 + u) / (1 + u * g) ^ 2 := by
  have hder : HasDerivAt (fun g ↦ (1 + u) * g / (1 + u * g)) _ g :=
    ((hasDerivAt_id' _).const_mul (1 + u)).fun_div (((hasDerivAt_id' _).const_mul u).const_add 1) (by positivity)
  rw [hder.deriv]
  ring

/-- At fixed beam current, the derivative of y·ln(2 + q/y), which is ln 2 times the squared deposit width, with respect to the squared beam width y is ln(2+u) − u/(2+u), where u = q/y. -/
theorem deriv_scaled_squared_deposit_width_wrt_squared_beam_width (y q : ℝ) (hy : 0 < y) (hq : 0 < q) :
    deriv (fun y ↦ y * log (2 + q / y)) y = log (2 + q / y) - q / y / (2 + q / y) := by
  have hder : HasDerivAt (fun y ↦ y * log (2 + q / y)) _ y :=
    (hasDerivAt_id' _).fun_mul ((((hasDerivAt_const _ q).fun_div (hasDerivAt_id' _) (by positivity)).const_add 2).log (by positivity))
  rw [hder.deriv]
  field_simp
  ring

/-- The expression ln(2+u) − u/(2+u), which is ln 2 times d(D²)/d(B²) at fixed current, has the derivative u/(2+u)² with respect to the depletion parameter u. -/
theorem deriv_scaled_squared_width_slope_wrt_depletion (u : ℝ) (hu : 0 < u) :
    deriv (fun u ↦ log (2 + u) - u / (2 + u)) u = u / (2 + u) ^ 2 := by
  have hder : HasDerivAt (fun u ↦ log (2 + u) - u / (2 + u)) _ u :=
    (((hasDerivAt_id' _).const_add 2).log (by positivity)).fun_sub ((hasDerivAt_id' _).fun_div ((hasDerivAt_id' _).const_add 2) (by positivity))
  rw [hder.deriv]
  field_simp
  ring

end DepletionBroadeningOfAnElectronBeam
